import Mathlib

/-!
# Algebra of the coherent potential approximation for a binary alloy

A binary alloy has one orbital per site, with random site energy ea (probability q) or eb (probability 1−q). The coherent potential approximation (CPA) replaces these by a self-energy Sg such that the single-site t-matrices tA, tB average to zero. Gs is the effective medium's diagonal Green function.

With the mean site energy as origin and l = ea−eb, the levels are ea = (1−q)l and eb = −ql; vv = q(1−q)l² is their variance and w0 = (1−2q)l their asymmetry. In terms of w = 1/Gs+Sg, the CPA equates Gs to gw = q/(w−ea) + (1−q)/(w−eb). For a semi-elliptic host band, with its half-width as energy unit, the energy is E(w) = w+gw/4.

Green functions and self-energies are generally complex; the theorems take all quantities real, q, l and Gs positive, and denominators nonzero.
-/

open Real

namespace AlgebraOfTheCoherentPotentialApproximation

/-- For tA = (ea−Sg)/(1−(ea−Sg)Gs) and likewise tB, the average q·tA + (1−q)tB multiplied by both denominators equals the mean site energy q·ea + (1−q)eb minus Sg minus (ea−Sg)Gs(eb−Sg). -/
theorem average_t_matrix_times_denominators (q Gs ea eb Sg tA tB : ℝ) (hq : 0 < q) (hGs : 0 < Gs) (hne : 1 - (ea - Sg) * Gs ≠ 0)
    (hne1 : 1 - (eb - Sg) * Gs ≠ 0) (etA : tA = (ea - Sg) / (1 - (ea - Sg) * Gs))
    (etB : tB = (eb - Sg) / (1 - (eb - Sg) * Gs)) :
    (q * tA + (1 - q) * tB) * (1 - (ea - Sg) * Gs) * (1 - (eb - Sg) * Gs) = q * ea + (1 - q) * eb - Sg - (ea - Sg) * Gs * (eb - Sg) := by
  subst etB etA
  grind

/-- The Green function Gs + Gs·tA·Gs on an A atom embedded in the effective medium equals 1/(1/Gs + Sg − ea). -/
theorem embedded_atom_green_function (Gs ea Sg tA : ℝ) (hGs : 0 < Gs) (hne : 1 - (ea - Sg) * Gs ≠ 0)
    (hne1 : 1 / Gs + Sg - ea ≠ 0) (etA : tA = (ea - Sg) / (1 - (ea - Sg) * Gs)) :
    Gs + Gs * tA * Gs = 1 / (1 / Gs + Sg - ea) := by
  subst etA
  grind

/-- With the mean site energy as origin, the product −(ea−Sg)(eb−Sg) that multiplies Gs in the CPA equation equals vv + w0·Sg − Sg². -/
theorem cpa_product_in_variance_and_asymmetry (q l Sg vv w0 : ℝ) (hq : 0 < q) (hl : 0 < l) (evv : vv = q * (1 - q) * l ^ 2)
    (ew0 : w0 = (1 - 2 * q) * l) :
    (-((1 - q) * l - Sg)) * ((-q) * l - Sg) = vv + w0 * Sg - Sg ^ 2 := by
  subst ew0 evv
  ring

/-- The self-energy, written as w − 1/gw, equals vv/(w−w0). -/
theorem self_energy_parametric_form (q l w gw vv w0 : ℝ) (hq : 0 < q) (hl : 0 < l) (hne : w - (1 - q) * l ≠ 0)
    (hne1 : w + q * l ≠ 0) (hne2 : gw ≠ 0) (hne3 : w - w0 ≠ 0)
    (egw : gw = q / (w - (1 - q) * l) + (1 - q) / (w + q * l))
    (evv : vv = q * (1 - q) * l ^ 2) (ew0 : w0 = (1 - 2 * q) * l) :
    w - 1 / gw = vv / (w - w0) := by
  subst ew0 evv egw
  grind

/-- For the semi-elliptic band of unit half-width, the variance vv times the derivative dE/dw at w = w0 equals vv − 1/4. -/
theorem variance_times_energy_slope_at_w0 (q l vv w0 : ℝ) (hq : 0 < q) (hl : 0 < l) (hne : w0 - (1 - q) * l ≠ 0)
    (hne1 : w0 + q * l ≠ 0) (evv : vv = q * (1 - q) * l ^ 2) (ew0 : w0 = (1 - 2 * q) * l) :
    vv * deriv (fun w ↦ w + (q / (w - (1 - q) * l) + (1 - q) / (w + q * l)) / 4) w0 = vv - 1 / 4 := by
  subst ew0 evv
  have hder : HasDerivAt (fun w ↦ w + (q / (w - (1 - q) * l) + (1 - q) / (w + q * l)) / 4) _ ((1 - 2 * q) * l) :=
    (hasDerivAt_id' _).fun_add ((((hasDerivAt_const _ q).fun_div ((hasDerivAt_id' _).sub_const ((1 - q) * l)) (by positivity)).fun_add ((hasDerivAt_const _ (1 - q)).fun_div ((hasDerivAt_id' _).add_const (q * l)) (by positivity))).div_const 4)
  rw [hder.deriv]
  grind

end AlgebraOfTheCoherentPotentialApproximation
